import Mathlib

/-!
# Pumping hydrogen out of a titanium sponge getter

A bed of titanium sponge holding dissolved hydrogen is pumped at fixed temperature. Its loading is the dissolved hydrogen per gram, counted as the pressure–volume product of the equivalent H₂ at the gas temperature. Hydrogen stored in the gas is neglected, and none returns from the pump.

Ms is the getter mass in grams and Ss the gas volume pumped per unit time, measured at the gas temperature and the bed pressure p. Per gram, the bed takes up hydrogen at the rate a0·p and releases it at the rate d0·x², where x is the current loading. Equilibrium between bed and gas therefore means p = K·x² with K = d0/a0.

For pumping with the pressure kept at equilibrium, q0 is the initial loading, s the time since pumping began, and k = Ss·K/Ms.
-/

open Real

namespace PumpingHydrogenOutOfATitanium

/-- The loading q(s) = q0/(1 + k·q0·s) satisfies the rate equation dq/ds = −k·q² at every time s > 0. -/
theorem loading_at_equilibrium_pressure_satisfies_rate_equation (k s q0 : ℝ) (hk : 0 < k) (hs : 0 < s) (hq0 : 0 < q0) :
    deriv (fun s ↦ q0 / (1 + k * q0 * s)) s = (-k) * (q0 / (1 + k * q0 * s)) ^ 2 := by
  have hder : HasDerivAt (fun s ↦ q0 / (1 + k * q0 * s)) _ s :=
    (hasDerivAt_const _ q0).fun_div (((hasDerivAt_id' _).const_mul (k * q0)).const_add 1) (by positivity)
  rw [hder.deriv]
  field_simp
  ring

/-- At the bed pressure p = (d0/a0)·x²/(1 + Ss/(Ms·a0)), the net hydrogen release of the bed, Ms·(d0·x² − a0·p), equals the pumped flow Ss·p. -/
theorem net_release_equals_pumped_flow_at_finite_sorption_speed (x d0 a0 Ms Ss : ℝ) (hx : 0 < x) (hd0 : 0 < d0) (ha0 : 0 < a0) (hMs : 0 < Ms)
    (hSs : 0 < Ss) :
    Ms * (d0 * x ^ 2 - a0 * (d0 / a0) * x ^ 2 / (1 + Ss / (Ms * a0))) = Ss * (d0 / a0) * x ^ 2 / (1 + Ss / (Ms * a0)) := by
  field_simp
  ring

end PumpingHydrogenOutOfATitanium
